import Mathlib

/-!
# Capture and emission of electrons at a two-state oxide trap between two reservoirs

A trap in the gate oxide of a Si MOSFET is either empty or holds one electron of energy ε, with spin degeneracy 2. It exchanges electrons by Markov jumps with the channel (suffix a) and the gate (suffix b), reservoirs at temperature T with chemical potentials μa and μb.

Here xa = (ε − μa)/(k_B T), xb = (ε − μb)/(k_B T), and the occupation factors are fa = 1/(1 + exp(xa)/2) and fb = 1/(1 + exp(xb)/2). The constants ga and gb are each reservoir's capture rate plus emission rate. By local detailed balance, the channel's capture rate is ga·fa and its emission rate is ga·(1 − fa), and likewise for the gate.

The trap's occupation probability is y (its initial value in the relaxation formula), psol is its value at time tt, and ps = (ga·fa + gb·fb)/(ga + gb) is its stationary value.
-/

open Real

namespace CaptureAndEmissionOfElectronsAt

/-- The ratio fa/(1 − fa) of the channel's capture rate to its emission rate equals 2·exp(−xa), the value required by local detailed balance. -/
theorem capture_to_emission_ratio (xa fa : ℝ) (hne : 1 - fa ≠ 0) (efa : fa = 1 / (1 + exp xa / 2)) :
    fa / (1 - fa) = 2 * exp (-xa) := by
  subst efa
  simp only [Real.exp_add, Real.exp_sub, Real.exp_neg]
  field_simp
  ring

/-- At occupation probability y, capture from the channel minus emission into it gives the net current ga·(fa − y). -/
theorem net_capture_current_linear_in_occupation (y ga xa fa : ℝ) (hy : 0 < y) (hga : 0 < ga) (efa : fa = 1 / (1 + exp xa / 2)) :
    ga * fa * (1 - y) - ga * (1 - fa) * y = ga * (fa - y) := by
  subst efa
  ring

/-- For tt > 0, the occupation psol = ps + (y − ps)·exp(−(ga + gb)·tt) satisfies the master equation: its time derivative is the sum of the net capture currents ga·(fa − psol) from the channel and gb·(fb − psol) from the gate. -/
theorem exponential_relaxation_solves_master_equation (y ga gb tt xa xb fa fb ps psol : ℝ) (hy : 0 < y) (hga : 0 < ga) (hgb : 0 < gb)
    (htt : 0 < tt) (efa : fa = 1 / (1 + exp xa / 2)) (efb : fb = 1 / (1 + exp xb / 2))
    (eps : ps = (ga * fa + gb * fb) / (ga + gb))
    (epsol : psol = ps + (y - ps) * exp ((-(ga + gb)) * tt)) :
    deriv (fun tt ↦ (ga * (1 / (1 + exp xa / 2)) + gb * (1 / (1 + exp xb / 2))) / (ga + gb) + (y - (ga * (1 / (1 + exp xa / 2)) + gb * (1 / (1 + exp xb / 2))) / (ga + gb)) * exp ((-(ga + gb)) * tt)) tt = ga * (fa - psol) + gb * (fb - psol) := by
  subst epsol eps efb efa
  have hder : HasDerivAt (fun tt ↦ (ga * (1 / (1 + exp xa / 2)) + gb * (1 / (1 + exp xb / 2))) / (ga + gb) + (y - (ga * (1 / (1 + exp xa / 2)) + gb * (1 / (1 + exp xb / 2))) / (ga + gb)) * exp ((-(ga + gb)) * tt)) _ tt :=
    (((hasDerivAt_id' _).const_mul (-(ga + gb))).exp.const_mul (y - (ga * (1 / (1 + exp xa / 2)) + gb * (1 / (1 + exp xb / 2))) / (ga + gb))).const_add ((ga * (1 / (1 + exp xa / 2)) + gb * (1 / (1 + exp xb / 2))) / (ga + gb))
  rw [hder.deriv]
  field_simp
  ring

/-- At the stationary occupation ps, the net capture current from the channel equals ga·gb·(fa − fb)/(ga + gb). -/
theorem stationary_current_through_trap (ga gb xa xb fa fb ps : ℝ) (hga : 0 < ga) (hgb : 0 < gb)
    (efa : fa = 1 / (1 + exp xa / 2)) (efb : fb = 1 / (1 + exp xb / 2))
    (eps : ps = (ga * fa + gb * fb) / (ga + gb)) :
    ga * (fa - ps) = ga * gb * (fa - fb) / (ga + gb) := by
  subst eps efb efa
  field_simp
  ring

/-- The difference fa − fb between the occupation factors of channel and gate equals fa·fb·exp(xa)·(exp(xb − xa) − 1)/2. -/
theorem occupation_factor_difference_factorizes (xa xb fa fb : ℝ) (efa : fa = 1 / (1 + exp xa / 2)) (efb : fb = 1 / (1 + exp xb / 2)) :
    fa - fb = fa * fb * exp xa * (exp (xb - xa) - 1) / 2 := by
  subst efb efa
  simp only [Real.exp_add, Real.exp_sub, Real.exp_neg]
  field_simp
  ring

end CaptureAndEmissionOfElectronsAt
